import Mathlib

/-!
# Screening by free and bound holes in a semiconductor with partly ionised acceptors

A semiconductor contains acceptors of density As, each ionised (charge −e) or holding one hole, and donors of density Ds and fixed charge +e. Free holes are nondegenerate; conduction electrons are neglected. In equilibrium at free-hole density p, the ionised acceptor fraction is f = Ks/(Ks+p). Here Ks = (Nv/g)·exp(−Δ/kT), with valence-band effective density of states Nv, neutral-acceptor degeneracy g, level depth Δ and thermal energy kT. A potential φ, with u = eφ/kT, gives p = ps·exp(−u), where ps is the neutral-bulk free-hole density. Neutrality means As·f = ps+Ds at u = 0. The screening density is s = −(1/e)·dρ/du, with ρ the charge density.

In the two bound-hole theorems, ps is instead an imposed free-hole density, t is time, Bs the initial bound-hole density, Cs·ps the capture rate per ionised acceptor and Cs·Ks the emission rate per neutral acceptor.
-/

open Real

namespace ScreeningByFreeAndBoundHoles

/-- The ionised acceptor fraction f = Ks/(Ks + ps·exp(−u)) has the derivative f(1 − f) with respect to the reduced potential u. -/
theorem ionised_fraction_derivative (u ps Ks : ℝ) (hps : 0 < ps) (hKs : 0 < Ks) :
    deriv (fun u ↦ Ks / (Ks + ps * exp (-u))) u = Ks / (Ks + ps * exp (-u)) * (1 - Ks / (Ks + ps * exp (-u))) := by
  have hder : HasDerivAt (fun u ↦ Ks / (Ks + ps * exp (-u))) _ u :=
    (hasDerivAt_const _ Ks).fun_div (((hasDerivAt_id' _).fun_neg.exp.const_mul ps).const_add Ks) (by positivity)
  rw [hder.deriv]
  field_simp
  ring

/-- Minus the derivative of ρ/e = p + Ds − As·f with respect to u equals p + As·f(1 − f), where p = ps·exp(−u). The screening density is thus the sum of a free-hole term and an acceptor term. -/
theorem screening_density_is_free_plus_acceptor_term (u ps As Ds Ks : ℝ) (hps : 0 < ps) (hAs : 0 < As) (hDs : 0 < Ds) (hKs : 0 < Ks) :
    -deriv (fun u ↦ ps * exp (-u) + Ds - As * Ks / (Ks + ps * exp (-u))) u = ps * exp (-u) + As * (Ks / (Ks + ps * exp (-u))) * (1 - Ks / (Ks + ps * exp (-u))) := by
  have hder : HasDerivAt (fun u ↦ ps * exp (-u) + Ds - As * Ks / (Ks + ps * exp (-u))) _ u :=
    (((hasDerivAt_id' _).fun_neg.exp.const_mul ps).add_const Ds).fun_sub ((hasDerivAt_const _ (As * Ks)).fun_div (((hasDerivAt_id' _).fun_neg.exp.const_mul ps).const_add Ks) (by positivity))
  rw [hder.deriv]
  field_simp
  ring

/-- At constant free-hole density ps, the bound-hole density B(t) = B∞ + (Bs − B∞)·exp(−Cs·(ps + Ks)·t), with B∞ = As·ps/(ps + Ks), satisfies the capture and emission equation dB/dt = Cs·[ps·(As − B) − Ks·B] for t > 0. -/
theorem bound_hole_relaxation_solves_rate_equation (t ps As Ks Bs Cs : ℝ) (ht : 0 < t) (hps : 0 < ps) (hAs : 0 < As) (hKs : 0 < Ks)
    (hBs : 0 < Bs) (hCs : 0 < Cs) :
    deriv (fun t ↦ As * ps / (ps + Ks) + (Bs - As * ps / (ps + Ks)) * exp ((-Cs) * (ps + Ks) * t)) t = Cs * (ps * (As - (As * ps / (ps + Ks) + (Bs - As * ps / (ps + Ks)) * exp ((-Cs) * (ps + Ks) * t))) - Ks * (As * ps / (ps + Ks) + (Bs - As * ps / (ps + Ks)) * exp ((-Cs) * (ps + Ks) * t))) := by
  have hder : HasDerivAt (fun t ↦ As * ps / (ps + Ks) + (Bs - As * ps / (ps + Ks)) * exp ((-Cs) * (ps + Ks) * t)) _ t :=
    (((hasDerivAt_id' _).const_mul ((-Cs) * (ps + Ks))).exp.const_mul (Bs - As * ps / (ps + Ks))).const_add (As * ps / (ps + Ks))
  rw [hder.deriv]
  field_simp
  ring

/-- The steady bound-hole density B∞ = As·ps/(ps + Ks) obeys ps·dB∞/dps = As·f(1 − f), with f = Ks/(Ks + ps). The right side is the acceptor term of the screening density. -/
theorem bound_hole_response_to_free_hole_density (ps As Ks : ℝ) (hps : 0 < ps) (hAs : 0 < As) (hKs : 0 < Ks) :
    ps * deriv (fun ps ↦ As * ps / (ps + Ks)) ps = As * (Ks / (Ks + ps)) * (1 - Ks / (Ks + ps)) := by
  have hder : HasDerivAt (fun ps ↦ As * ps / (ps + Ks)) _ ps :=
    ((hasDerivAt_id' _).const_mul As).fun_div ((hasDerivAt_id' _).add_const Ks) (by positivity)
  rw [hder.deriv]
  field_simp
  ring

/-- The screening density s = p + As·f(1 − f), with p = ps·exp(−u), has the derivative −p + As·f(1 − f)(1 − 2f) with respect to u. -/
theorem screening_density_derivative (u ps As Ks : ℝ) (hps : 0 < ps) (hAs : 0 < As) (hKs : 0 < Ks) :
    deriv (fun u ↦ ps * exp (-u) + As * (Ks / (Ks + ps * exp (-u))) * (1 - Ks / (Ks + ps * exp (-u)))) u = (-ps) * exp (-u) + As * (Ks / (Ks + ps * exp (-u))) * (1 - Ks / (Ks + ps * exp (-u))) * (1 - 2 * (Ks / (Ks + ps * exp (-u)))) := by
  have hder : HasDerivAt (fun u ↦ ps * exp (-u) + As * (Ks / (Ks + ps * exp (-u))) * (1 - Ks / (Ks + ps * exp (-u)))) _ u :=
    ((hasDerivAt_id' _).fun_neg.exp.const_mul ps).fun_add ((((hasDerivAt_const _ Ks).fun_div (((hasDerivAt_id' _).fun_neg.exp.const_mul ps).const_add Ks) (by positivity)).const_mul As).fun_mul (((hasDerivAt_const _ Ks).fun_div (((hasDerivAt_id' _).fun_neg.exp.const_mul ps).const_add Ks) (by positivity)).const_sub 1))
  rw [hder.deriv]
  field_simp
  ring

/-- The bulk screening density ps + (ps + Ds)(As − Ds − ps)/As equals M − (M − ps)²/As, where M = As − Ds is the net doping and M − ps is the bulk density of bound holes. -/
theorem bulk_screening_density_from_net_doping (ps As Ds : ℝ) (hps : 0 < ps) (hAs : 0 < As) (hDs : 0 < Ds) :
    ps + (ps + Ds) * (As - Ds - ps) / As = As - Ds - (As - Ds - ps) ^ 2 / As := by
  field_simp
  ring

/-- With the donor density set to zero, the bulk screening density equals ps·(2 − ps/As). -/
theorem bulk_screening_density_without_donors (ps As : ℝ) (hps : 0 < ps) (hAs : 0 < As) :
    ps + (ps + 0) * (As - 0 - ps) / As = ps * (2 - ps / As) := by
  field_simp
  ring

/-- The freeze-out value Ds·(As − Ds)/As of the bulk screening density, its value at ps = 0, has the derivative 1 − 2·Ds/As with respect to the donor density Ds at fixed As. -/
theorem freeze_out_screening_density_derivative (As Ds : ℝ) (hAs : 0 < As) (hDs : 0 < Ds) :
    deriv (fun Ds ↦ Ds * (As - Ds) / As) Ds = 1 - 2 * Ds / As := by
  have hder : HasDerivAt (fun Ds ↦ Ds * (As - Ds) / As) _ Ds :=
    ((hasDerivAt_id' _).fun_mul ((hasDerivAt_id' _).const_sub As)).div_const As
  rw [hder.deriv]
  field_simp
  ring

end ScreeningByFreeAndBoundHoles
